import Mathlib

/-!
# Trap emission in a Schottky diode at constant reverse bias

In an n-type GaN Schottky diode, electron traps in the depleted layer empty at constant reverse bias. The layer is one-dimensional with a sharp edge, and its traps and background charge are uniform. All traps are full at time t = 0 and then emit at the rate r per trap, without recapture.

q is the elementary charge, a the diode area, ep the permittivity of the semiconductor, and v the total band bending (reverse bias plus built-in potential). nt is the trap density, and n0 is the net positive space-charge density in units of q with all traps full. Nsym is this net density at time t, and Wsym is the width of the depleted layer at time t. w is the width with all traps full.
-/

open Real

namespace TrapEmissionInASchottkyDiode

/-- At constant band bending, the magnitude of the charge on the metal grows at the rate q·a·Wsym·nt·r·exp(−r·t)/2, where Wsym is the width of the depleted layer at that moment. -/
theorem deriv_metal_charge_at_fixed_band_bending (t q a r n0 nt v ep Nsym Wsym : ℝ) (ht : 0 < t) (hq : 0 < q) (ha : 0 < a) (hr : 0 < r)
    (hn0 : 0 < n0) (hnt : 0 < nt) (hv : 0 < v) (hep : 0 < ep) (hne : q * Nsym ≠ 0)
    (hne1 : q * (n0 + nt * (1 - exp ((-r) * t))) ≠ 0)
    (eNsym : Nsym = n0 + nt * (1 - exp ((-r) * t)))
    (eWsym : Wsym = √(2 * ep * v / (q * Nsym))) :
    deriv (fun t ↦ a * q * (n0 + nt * (1 - exp ((-r) * t))) * √(2 * ep * v / (q * (n0 + nt * (1 - exp ((-r) * t)))))) t = q * a * Wsym * nt * r * exp ((-r) * t) / 2 := by
  subst eWsym eNsym
  have hder : HasDerivAt (fun t ↦ a * q * (n0 + nt * (1 - exp ((-r) * t))) * √(2 * ep * v / (q * (n0 + nt * (1 - exp ((-r) * t)))))) _ t :=
    ((((((hasDerivAt_id' _).const_mul (-r)).exp.const_sub 1).const_mul nt).const_add n0).const_mul (a * q)).fun_mul (((hasDerivAt_const _ (2 * ep * v)).fun_div ((((((hasDerivAt_id' _).const_mul (-r)).exp.const_sub 1).const_mul nt).const_add n0).const_mul q) hne1).sqrt (by positivity))
  rw [hder.deriv]
  grind

/-- The width of the depleted layer after all traps have emptied, w/√(1 + nt/n0), has the derivative −w/(2·n0) with respect to the trap density nt at nt = 0. -/
theorem deriv_final_width_at_zero_trap_density (w n0 : ℝ) (hw : 0 < w) (hn0 : 0 < n0) (hne : √(1 + 0 / n0) ≠ 0) :
    deriv (fun nt ↦ w / √(1 + nt / n0)) 0 = (-w) / (2 * n0) := by
  have hder : HasDerivAt (fun nt ↦ w / √(1 + nt / n0)) _ 0 :=
    (hasDerivAt_const _ w).fun_div ((((hasDerivAt_id' _).div_const n0).const_add 1).sqrt (by positivity)) (by positivity)
  rw [hder.deriv]
  simp
  ring

end TrapEmissionInASchottkyDiode
